import Mathlib

/-!
# Oxide step height in polishing with a threshold slurry

Oxide ridges of step height hs, covering area fraction ds, are polished under mean pressure Ps by a pad of independent linear springs with stiffness ks per unit area. Oxide under local pressure p is removed at rate Ks·(p − Ts) above the threshold pressure Ts, and not at all below it; Ks is the removal coefficient times the sliding speed. The model assumes ds·Ts < Ps < Ts.

While only the ridges touch the pad, they bear pressure Ps/ds. Below the contact height h_c = Ps/(ds·ks) the pad also touches the low area: the two pressures differ by ks·hs, force balance gives the ridge pressure Ps + (1 − ds)·ks·hs, and only the ridges polish. The variable ts is the time elapsed since this contact began. The stopping height is h_∞ = (Ts − Ps)/(ks·(1 − ds)), and the time constant is τ = 1/(Ks·ks·(1 − ds)).
-/

open Real

namespace OxideStepHeightInPolishingWith

/-- If the ridge pressure is kept at Ps/ds while the low area bears Ps/ds − ks·hs, the area-weighted mean pressure is Ps/ds − (1 − ds)·ks·hs. -/
theorem mean_pressure_if_ridges_keep_full_load_pressure (Ps ks hs ds : ℝ) (hPs : 0 < Ps) (hks : 0 < ks) (hhs : 0 < hs) (hds : 0 < ds) :
    ds * (Ps / ds) + (1 - ds) * (Ps / ds - ks * hs) = Ps / ds - (1 - ds) * ks * hs := by
  ring

/-- At the contact height h_c, the ridge pressure for a pad touching both levels equals Ps/ds, its value when the ridges carry the whole load. -/
theorem ridge_pressure_at_contact_height_eq_full_load_pressure (Ps ks ds : ℝ) (hPs : 0 < Ps) (hks : 0 < ks) (hds : 0 < ds) :
    Ps + (1 - ds) * ks * (Ps / (ds * ks)) = Ps / ds := by
  field_simp
  ring

/-- The contact height minus the stopping height, h_c − h_∞, equals (Ps − ds·Ts)/(ks·ds·(1 − ds)). -/
theorem contact_height_sub_stopping_height (Ps Ts ks ds : ℝ) (hPs : 0 < Ps) (hTs : 0 < Ts) (hks : 0 < ks) (hds : 0 < ds)
    (hne : ks * (1 - ds) ≠ 0) (hne1 : ks * ds * (1 - ds) ≠ 0) :
    Ps / (ds * ks) - (Ts - Ps) / (ks * (1 - ds)) = (Ps - ds * Ts) / (ks * ds * (1 - ds)) := by
  grind

/-- The removal rate Ks·(Ps/ds − Ts) of ridges carrying the whole load, multiplied by the time constant τ, equals (Ps − ds·Ts)/(ks·ds·(1 − ds)). -/
theorem initial_removal_rate_mul_time_constant (Ps Ts ks Ks ds : ℝ) (hPs : 0 < Ps) (hTs : 0 < Ts) (hks : 0 < ks) (hKs : 0 < Ks)
    (hds : 0 < ds) (hne : Ks * ks * (1 - ds) ≠ 0) (hne1 : ks * ds * (1 - ds) ≠ 0) :
    Ks * (Ps / ds - Ts) / (Ks * ks * (1 - ds)) = (Ps - ds * Ts) / (ks * ds * (1 - ds)) := by
  field_simp

/-- The step height h(ts) = h_∞ + (h_c − h_∞)·exp(−ts/τ) satisfies the ridge removal equation: its derivative with respect to ts is −Ks·(Ps + (1 − ds)·ks·h(ts) − Ts). -/
theorem exponential_step_height_satisfies_removal_equation (Ps Ts ks Ks ts ds : ℝ) (hPs : 0 < Ps) (hTs : 0 < Ts) (hks : 0 < ks) (hKs : 0 < Ks)
    (hts : 0 < ts) (hds : 0 < ds) (hne : ks * (1 - ds) ≠ 0) :
    deriv (fun ts ↦ (Ts - Ps) / (ks * (1 - ds)) + (Ps / (ds * ks) - (Ts - Ps) / (ks * (1 - ds))) * exp ((-Ks) * ks * (1 - ds) * ts)) ts = (-Ks) * (Ps + (1 - ds) * ks * ((Ts - Ps) / (ks * (1 - ds)) + (Ps / (ds * ks) - (Ts - Ps) / (ks * (1 - ds))) * exp ((-Ks) * ks * (1 - ds) * ts)) - Ts) := by
  have hder : HasDerivAt (fun ts ↦ (Ts - Ps) / (ks * (1 - ds)) + (Ps / (ds * ks) - (Ts - Ps) / (ks * (1 - ds))) * exp ((-Ks) * ks * (1 - ds) * ts)) _ ts :=
    (((hasDerivAt_id' _).const_mul ((-Ks) * ks * (1 - ds))).exp.const_mul (Ps / (ds * ks) - (Ts - Ps) / (ks * (1 - ds)))).const_add ((Ts - Ps) / (ks * (1 - ds)))
  rw [hder.deriv]
  grind

end OxideStepHeightInPolishingWith
